import Mathlib

/-!
# Annihilation of threading dislocations with unbalanced Burgers-vector signs

A growing film, such as GaAs on Si, contains randomly mixed threading dislocations with Burgers vectors +b and −b. Opposite threads shift sideways relative to each other by s per unit height and annihilate within a distance r; both are constant, and nothing else changes their numbers. Each density then obeys dρ±/dz = −k ρ₊ρ₋, where z is the height and k = 2rs.

The symbol d = ρ₊ − ρ₋ > 0 is the conserved density excess, n0 is the initial minority density ρ₋(0), and Rs = (n0 + d)/n0 is the initial ratio ρ₊(0)/ρ₋(0). At height z, fm is the minority density ρ₋ and ft is the total density. For balanced populations, n0 is the initial density of each sign and fb is the total density at height z. The densities fm, ft and fb are given by closed-form expressions, taken as hypotheses.
-/

open Real

namespace AnnihilationOfThreadingDislocationsWithUnbalanced

/-- The minority density fm = d/(Rs·exp(k·d·z) − 1) satisfies the pair-annihilation rate equation: its derivative with respect to height is −k·fm·(fm + d), where fm + d is the majority density. -/
theorem minority_density_satisfies_annihilation_equation (z k d n0 Rs fm : ℝ) (hz : 0 < z) (hk : 0 < k) (hd : 0 < d) (hn0 : 0 < n0)
    (hne : Rs * exp (k * d * z) - 1 ≠ 0) (hne1 : (n0 + d) / n0 * exp (k * d * z) - 1 ≠ 0)
    (eRs : Rs = (n0 + d) / n0) (efm : fm = d / (Rs * exp (k * d * z) - 1)) :
    deriv (fun z ↦ d / ((n0 + d) / n0 * exp (k * d * z) - 1)) z = (-k) * fm * (fm + d) := by
  subst efm eRs
  have hder : HasDerivAt (fun z ↦ d / ((n0 + d) / n0 * exp (k * d * z) - 1)) _ z :=
    (hasDerivAt_const _ d).fun_div ((((hasDerivAt_id' _).const_mul (k * d)).exp.const_mul ((n0 + d) / n0)).sub_const 1) hne1
  rw [hder.deriv]
  grind

/-- The reciprocal minority density 1/fm satisfies a linear equation: its derivative with respect to height is k·(1 + d/fm). -/
theorem reciprocal_minority_density_satisfies_linear_equation (z k d n0 Rs fm : ℝ) (hz : 0 < z) (hk : 0 < k) (hd : 0 < d) (hn0 : 0 < n0)
    (hne : Rs * exp (k * d * z) - 1 ≠ 0)
    (hne1 : d / ((n0 + d) / n0 * exp (k * d * z) - 1) ≠ 0)
    (hne2 : (n0 + d) / n0 * exp (k * d * z) - 1 ≠ 0) (hne3 : fm ≠ 0)
    (eRs : Rs = (n0 + d) / n0) (efm : fm = d / (Rs * exp (k * d * z) - 1)) :
    deriv (fun z ↦ 1 / (d / ((n0 + d) / n0 * exp (k * d * z) - 1))) z = k * (1 + d / fm) := by
  subst efm eRs
  have hder : HasDerivAt (fun z ↦ 1 / (d / ((n0 + d) / n0 * exp (k * d * z) - 1))) _ z :=
    (hasDerivAt_const _ 1).fun_div ((hasDerivAt_const _ d).fun_div ((((hasDerivAt_id' _).const_mul (k * d)).exp.const_mul ((n0 + d) / n0)).sub_const 1) hne2) hne1
  rw [hder.deriv]
  grind

/-- The ratio of majority to minority density, 1 + d/fm, equals its initial value Rs times exp(k·d·z). -/
theorem population_ratio_grows_exponentially (z k d n0 Rs fm : ℝ) (hz : 0 < z) (hk : 0 < k) (hd : 0 < d) (hn0 : 0 < n0)
    (hne : Rs * exp (k * d * z) - 1 ≠ 0) (hne1 : fm ≠ 0) (eRs : Rs = (n0 + d) / n0)
    (efm : fm = d / (Rs * exp (k * d * z) - 1)) :
    1 + d / fm = Rs * exp (k * d * z) := by
  subst efm eRs
  field_simp
  ring

/-- The total density ft = d·(Rs·exp(k·d·z) + 1)/(Rs·exp(k·d·z) − 1) equals the excess d plus twice the minority density fm. -/
theorem total_density_eq_excess_add_twice_minority (z k d n0 Rs fm ft : ℝ) (hz : 0 < z) (hk : 0 < k) (hd : 0 < d) (hn0 : 0 < n0)
    (hne : Rs * exp (k * d * z) - 1 ≠ 0) (eRs : Rs = (n0 + d) / n0)
    (efm : fm = d / (Rs * exp (k * d * z) - 1))
    (eft : ft = d * (Rs * exp (k * d * z) + 1) / (Rs * exp (k * d * z) - 1)) :
    ft = d + 2 * fm := by
  subst eft efm eRs
  grind

/-- The derivative of the total density ft with respect to height is −k·(ft² − d²)/2. -/
theorem total_density_rate_equation (z k d n0 Rs ft : ℝ) (hz : 0 < z) (hk : 0 < k) (hd : 0 < d) (hn0 : 0 < n0)
    (hne : Rs * exp (k * d * z) - 1 ≠ 0) (hne1 : (n0 + d) / n0 * exp (k * d * z) - 1 ≠ 0)
    (eRs : Rs = (n0 + d) / n0)
    (eft : ft = d * (Rs * exp (k * d * z) + 1) / (Rs * exp (k * d * z) - 1)) :
    deriv (fun z ↦ d * ((n0 + d) / n0 * exp (k * d * z) + 1) / ((n0 + d) / n0 * exp (k * d * z) - 1)) z = (-k) * (ft ^ 2 - d ^ 2) / 2 := by
  subst eft eRs
  have hder : HasDerivAt (fun z ↦ d * ((n0 + d) / n0 * exp (k * d * z) + 1) / ((n0 + d) / n0 * exp (k * d * z) - 1)) _ z :=
    (((((hasDerivAt_id' _).const_mul (k * d)).exp.const_mul ((n0 + d) / n0)).add_const 1).const_mul d).fun_div ((((hasDerivAt_id' _).const_mul (k * d)).exp.const_mul ((n0 + d) / n0)).sub_const 1) hne1
  rw [hder.deriv]
  grind

/-- For balanced populations with initial total density 2·n0, the total density fb = 2·n0/(1 + k·n0·z) has derivative −k·fb²/2 with respect to height. -/
theorem balanced_density_satisfies_second_order_decay (z k n0 fb : ℝ) (hz : 0 < z) (hk : 0 < k) (hn0 : 0 < n0)
    (efb : fb = 2 * n0 / (1 + k * 2 * n0 * z / 2)) :
    deriv (fun z ↦ 2 * n0 / (1 + k * 2 * n0 * z / 2)) z = (-k) * fb ^ 2 / 2 := by
  subst efb
  have hder : HasDerivAt (fun z ↦ 2 * n0 / (1 + k * 2 * n0 * z / 2)) _ z :=
    (hasDerivAt_const _ (2 * n0)).fun_div ((((hasDerivAt_id' _).const_mul (k * 2 * n0)).div_const 2).const_add 1) (by positivity)
  rw [hder.deriv]
  field_simp
  ring

/-- For balanced populations, the thickness z at which the total density has fallen from 2·n0 to fb equals (2/k)·(1/fb − 1/(2·n0)). -/
theorem balanced_thickness_from_total_density (z k n0 fb : ℝ) (hz : 0 < z) (hk : 0 < k) (hn0 : 0 < n0)
    (efb : fb = 2 * n0 / (1 + k * 2 * n0 * z / 2)) :
    2 / k * (1 / fb - 1 / (2 * n0)) = z := by
  subst efb
  field_simp
  ring

end AnnihilationOfThreadingDislocationsWithUnbalanced
